import Mathlib

/-!
# Coulomb collisions: centre-of-mass energy and the median recoil energy

A projectile of mass M1 and speed v, with laboratory energy E = M1·v²/2, meets a free nucleus of mass M2 at rest. The motion is classical and non-relativistic, and the force is the bare Coulomb repulsion K/r², with K the product of the two charges in Gaussian units. The centre of mass moves with speed M1·v/(M1 + M2); the energy it does not carry belongs to the relative motion.

The recoil energy T of the nucleus reaches at most Tu = 4·M1·M2·E/(M1 + M2)², in a head-on collision. Recoils are counted above a lower limit Tl > 0. The spectrum dσ/dT = π·(M1/M2)·K²/(E·T²) is taken as given, so the cross-section for recoils between two energies is proportional to the difference of their reciprocals. The theorems are algebraic steps in this setting.
-/

open Real

namespace CoulombCollisionsCentreOfMassEnergy

/-- For positive masses and speed, the projectile's laboratory energy M1·v²/2 minus the kinetic energy of the centre-of-mass motion equals the fraction M2/(M1 + M2) of the laboratory energy. -/
theorem lab_energy_minus_centre_of_mass_kinetic_energy (M1 M2 v : ℝ) (hM1 : 0 < M1) (hM2 : 0 < M2) (hv : 0 < v) :
    M1 * v ^ 2 / 2 - (M1 + M2) * (M1 * v / (M1 + M2)) ^ 2 / 2 = M2 / (M1 + M2) * M1 * v ^ 2 / 2 := by
  field_simp
  ring

/-- For positive recoil energies Tl and Tu, the difference between 1/Tl and the reciprocal of their harmonic mean 2·Tl·Tu/(Tl + Tu) is half of 1/Tl − 1/Tu. -/
theorem harmonic_mean_halves_reciprocal_energy_difference (Tl Tu : ℝ) (hTl : 0 < Tl) (hTu : 0 < Tu) :
    1 / Tl - (Tl + Tu) / (2 * Tl * Tu) = (1 / Tl - 1 / Tu) / 2 := by
  field_simp
  ring

end CoulombCollisionsCentreOfMassEnergy
